import Mathlib

/-!
# Residual electrons in a semiconductor compensated by a deep acceptor

A uniform n-type semiconductor in thermal equilibrium holds ionised shallow donors of net density D and deep acceptors of larger density M + D. Holes are neglected, the conduction band is parabolic, and its edge E_C lies many kT above the Fermi level. For a free-electron density n much smaller than D and M, n ≈ s·D/M with s = g·N_C·exp(−(E_C − E_A)/kT). Here g is the degeneracy of the empty acceptor over that of the occupied one, N_C ∝ T^(3/2) the band's effective density of states, and E_A the acceptor level.

b is 1/kT. Es is the depth E_C − E_A, extrapolated to T = 0 if it varies; ak is its decrease per unit temperature, divided by k. Constant factors are dropped inside logarithms. u is the electron energy above the Fermi level divided by kT, but in the last theorem the varying net donor density.
-/

open Real

namespace ResidualElectronsInASemiconductorCompensated

/-- The Boltzmann factor exp(−u) exceeds the Fermi occupation 1/(exp(u) + 1). The difference, relative to the Boltzmann factor, equals the Fermi occupation itself. -/
theorem relative_error_of_boltzmann_occupation (u : ℝ) (hu : 0 < u) :
    (exp (-u) - 1 / (exp u + 1)) / exp (-u) = 1 / (exp u + 1) := by
  simp only [Real.exp_add, Real.exp_sub, Real.exp_neg]
  field_simp
  ring

/-- For a level depth independent of temperature, the derivative of ln(n/T^(3/2)) with respect to 1/kT is minus the level depth, with n taken from the limiting formula. -/
theorem arrhenius_slope_for_constant_level_depth (M D b Es : ℝ) (hM : 0 < M) (hD : 0 < D) (hb : 0 < b) (hEs : 0 < Es) :
    deriv (fun b ↦ log (1 / (√b) ^ 3 * (D / M) * exp ((-Es) * b) * (√b) ^ 3)) b = -Es := by
  have hder : HasDerivAt (fun b ↦ log (1 / (√b) ^ 3 * (D / M) * exp ((-Es) * b) * (√b) ^ 3)) _ b :=
    (((((hasDerivAt_const _ 1).fun_div (((hasDerivAt_id' _).sqrt (by positivity)).fun_pow 3) (by positivity)).mul_const (D / M)).fun_mul ((hasDerivAt_id' _).const_mul (-Es)).exp).fun_mul (((hasDerivAt_id' _).sqrt (by positivity)).fun_pow 3)).log (by positivity)
  rw [hder.deriv]
  field_simp
  ring

/-- For a level depth that falls linearly with temperature, the derivative of ln(n/T^(3/2)) with respect to 1/kT is minus the depth extrapolated to T = 0, with n taken from the limiting formula. -/
theorem arrhenius_slope_for_linearly_falling_level_depth (M D b Es ak : ℝ) (hM : 0 < M) (hD : 0 < D) (hb : 0 < b) (hEs : 0 < Es) (hak : 0 < ak) :
    deriv (fun b ↦ log (D / M * exp ((-(Es - ak / b)) * b))) b = -Es := by
  have hder : HasDerivAt (fun b ↦ log (D / M * exp ((-(Es - ak / b)) * b))) _ b :=
    (((((hasDerivAt_const _ ak).fun_div (hasDerivAt_id' _) (by positivity)).const_sub Es).fun_neg.fun_mul (hasDerivAt_id' _)).exp.const_mul (D / M)).log (by positivity)
  rw [hder.deriv]
  field_simp
  ring

/-- At fixed acceptor density and temperature, the derivative of ln n with respect to the logarithm of the net donor density is (M + D)/M, with n taken from the limiting formula. -/
theorem donor_sensitivity_at_fixed_acceptor_density (M D : ℝ) (hM : 0 < M) (hD : 0 < D) (hne : M + D - D ≠ 0) :
    D * deriv (fun u ↦ log (u / (M + D - u))) D = (M + D) / M := by
  have hder : HasDerivAt (fun u ↦ log (u / (M + D - u))) _ D :=
    ((hasDerivAt_id' _).fun_div ((hasDerivAt_id' _).const_sub (M + D)) (by positivity)).log (by positivity)
  rw [hder.deriv]
  field_simp
  ring

end ResidualElectronsInASemiconductorCompensated
